import Mathlib

/-!
# Silicon growth from trichlorosilane in a trench: density profile, inflow and etching by HCl

Trichlorosilane diffuses steadily (diffusivity Ds) into a rectangular trench of width ws and depth Hs, depositing silicon on walls and floor with first-order rate constant ks. Its density depends only on the depth zs below the mouth. With Ps = √(2·ks·Hs²/(Ds·ws)), Bs = ks·Hs/(Ds·Ps) and ξ = 1 − zs/Hs, the density profile relative to its floor value is taken as cosh(Ps·ξ) + Bs·sinh(Ps·ξ).

With etching by the product HCl (three molecules per deposited atom; rate constant kes, diffusivity Des), the effective rate constant is Keffs = ks + 3·kes·Ds/Des. Replacing ks by Keffs turns Ps into Pes and the profile into Jf, the net deposition flux at zs relative to its floor value. Cpre and Cacid are the trichlorosilane and HCl densities divided by the floor's net flux; the positive constant cs sets their uniform offsets.
-/

open Real

namespace SiliconGrowthFromTrichlorosilaneInA

/-- At the mouth, zs = 0, the trichlorosilane density profile relative to its floor value equals cosh Ps + ks·Hs·sinh Ps/(Ds·Ps). -/
theorem density_profile_at_mouth (ks Ds ws Hs Ps : ℝ) (hks : 0 < ks) (hDs : 0 < Ds) (hws : 0 < ws) (hHs : 0 < Hs)
    (ePs : Ps = √(2 * ks * Hs ^ 2 / (Ds * ws))) :
    cosh (√(2 * ks * Hs ^ 2 / (Ds * ws)) * (1 - 0 / Hs)) + ks * Hs / (Ds * √(2 * ks * Hs ^ 2 / (Ds * ws))) * sinh (√(2 * ks * Hs ^ 2 / (Ds * ws)) * (1 - 0 / Hs)) = cosh Ps + ks * Hs * sinh Ps / (Ds * Ps) := by
  subst ePs
  ring

/-- The coefficient Bs of the sinh term in the profile equals Ps divided by the wall-to-floor area ratio 2·Hs/ws. -/
theorem sinh_coefficient_eq_exponent_over_area_ratio (ks Ds ws Hs Ps Bs : ℝ) (hks : 0 < ks) (hDs : 0 < Ds) (hws : 0 < ws) (hHs : 0 < Hs)
    (ePs : Ps = √(2 * ks * Hs ^ 2 / (Ds * ws))) (eBs : Bs = ks * Hs / (Ds * Ps)) :
    Bs = Ps * ws / (2 * Hs) := by
  subst eBs ePs
  grind

/-- The diffusive inflow per unit trench length and unit floor density, −ws·Ds times the derivative of the profile with respect to zs at the mouth, equals (2·ks·Hs/Ps)·(sinh Ps + Bs·cosh Ps). -/
theorem diffusive_inflow_at_mouth (ks Ds ws Hs Ps Bs : ℝ) (hks : 0 < ks) (hDs : 0 < Ds) (hws : 0 < ws) (hHs : 0 < Hs)
    (ePs : Ps = √(2 * ks * Hs ^ 2 / (Ds * ws))) (eBs : Bs = ks * Hs / (Ds * Ps)) :
    (-ws) * Ds * deriv (fun zs ↦ cosh (√(2 * ks * Hs ^ 2 / (Ds * ws)) * (1 - zs / Hs)) + ks * Hs / (Ds * √(2 * ks * Hs ^ 2 / (Ds * ws))) * sinh (√(2 * ks * Hs ^ 2 / (Ds * ws)) * (1 - zs / Hs))) 0 = 2 * ks * Hs / Ps * (sinh Ps + Bs * cosh Ps) := by
  subst eBs ePs
  have hder : HasDerivAt (fun zs ↦ cosh (√(2 * ks * Hs ^ 2 / (Ds * ws)) * (1 - zs / Hs)) + ks * Hs / (Ds * √(2 * ks * Hs ^ 2 / (Ds * ws))) * sinh (√(2 * ks * Hs ^ 2 / (Ds * ws)) * (1 - zs / Hs))) _ 0 :=
    ((((hasDerivAt_id' _).div_const Hs).const_sub 1).const_mul (√(2 * ks * Hs ^ 2 / (Ds * ws)))).cosh.fun_add (((((hasDerivAt_id' _).div_const Hs).const_sub 1).const_mul (√(2 * ks * Hs ^ 2 / (Ds * ws)))).sinh.const_mul (ks * Hs / (Ds * √(2 * ks * Hs ^ 2 / (Ds * ws)))))
  rw [hder.deriv]
  grind

/-- For the densities Cpre = Jf/Keffs + kes·cs and Cacid = −3·Ds·Jf/(Des·Keffs) + ks·cs, deposition ks·Cpre minus etching kes·Cacid equals the net flux Jf. -/
theorem deposition_minus_etching_eq_net_flux (ks Ds ws Hs zs kes Des cs Keffs Pes Jf Cacid Cpre : ℝ) (hks : 0 < ks) (hDs : 0 < Ds)
    (hws : 0 < ws) (hHs : 0 < Hs) (hzs : 0 < zs) (hkes : 0 < kes) (hDes : 0 < Des)
    (hcs : 0 < cs) (eKeffs : Keffs = ks + 3 * kes * Ds / Des)
    (ePes : Pes = √(2 * Keffs * Hs ^ 2 / (Ds * ws)))
    (eJf : Jf = cosh (Pes * (1 - zs / Hs)) + Keffs * Hs * sinh (Pes * (1 - zs / Hs)) / (Ds * Pes))
    (eCacid : Cacid = (-3) * Ds * Jf / (Des * Keffs) + ks * cs)
    (eCpre : Cpre = Jf / Keffs + kes * cs) :
    ks * Cpre - kes * Cacid = Jf := by
  subst eCpre eCacid eJf ePes eKeffs
  field_simp
  ring

end SiliconGrowthFromTrichlorosilaneInA
